import Mathlib

/-!
# Bessel function derivatives for Dirac exchange and power-law functionals on the hydrogen 1s density

Atomic units are used. In the exchange energy of the uniform electron gas, x is the Fermi wave number times the distance between two points; sj0 = (sin x)/x and sj1 = (sin x − x cos x)/x² are the spherical Bessel functions j₀ and j₁.

The functional F = C∫nᵖd³r, with constant C and exponent p, has first and second functional derivatives v (potential) and K (kernel). It is evaluated on the 1s densities n = z³exp(−2zr)/π, with radius r and orbital exponent z. At z = 1 the density is hydrogen's nH = exp(−2r)/π, with first z-derivative etaH = (3−2r)nH and second z-derivative χ = (6−12r+4r²)nH. There d²F/dz² is the sum of a potential term ∫vχd³r and a kernel term ∬K(r,r′)etaH(r)etaH(r′)d³rd³r′. Brackets ⟨…⟩ denote averages with weight nHᵖd³r; the values ⟨r⟩ = 3/(2p) and ⟨r²⟩ = 3/p² are taken as given.
-/

open Real

namespace BesselFunctionDerivativesForDiracExchange

/-- For x > 0, the spherical Bessel functions satisfy dj₀/dx = −j₁. -/
theorem deriv_spherical_bessel_j0 (x sj1 : ℝ) (hx : 0 < x) (esj1 : sj1 = (sin x - x * cos x) / x ^ 2) :
    deriv (fun x ↦ sin x / x) x = -sj1 := by
  subst esj1
  have hder : HasDerivAt (fun x ↦ sin x / x) _ x :=
    (hasDerivAt_id' _).sin.fun_div (hasDerivAt_id' _) (by positivity)
  rw [hder.deriv]
  ring

/-- For x > 0, the spherical Bessel functions satisfy dj₁/dx = j₀ − 2j₁/x. -/
theorem deriv_spherical_bessel_j1 (x sj0 sj1 : ℝ) (hx : 0 < x) (esj0 : sj0 = sin x / x)
    (esj1 : sj1 = (sin x - x * cos x) / x ^ 2) :
    deriv (fun x ↦ (sin x - x * cos x) / x ^ 2) x = sj0 - 2 * sj1 / x := by
  subst esj1 esj0
  have hder : HasDerivAt (fun x ↦ (sin x - x * cos x) / x ^ 2) _ x :=
    ((hasDerivAt_id' _).sin.fun_sub ((hasDerivAt_id' _).fun_mul (hasDerivAt_id' _).cos)).fun_div ((hasDerivAt_id' _).fun_pow 2) (by positivity)
  rw [hder.deriv]
  field_simp
  ring

/-- For x > 0, the derivative of j₀² + j₁² with respect to x is −4j₁²/x. -/
theorem deriv_j0_sq_add_j1_sq (x sj1 : ℝ) (hx : 0 < x) (esj1 : sj1 = (sin x - x * cos x) / x ^ 2) :
    deriv (fun x ↦ (sin x / x) ^ 2 + ((sin x - x * cos x) / x ^ 2) ^ 2) x = (-4) * sj1 ^ 2 / x := by
  subst esj1
  have hder : HasDerivAt (fun x ↦ (sin x / x) ^ 2 + ((sin x - x * cos x) / x ^ 2) ^ 2) _ x :=
    (((hasDerivAt_id' _).sin.fun_div (hasDerivAt_id' _) (by positivity)).fun_pow 2).fun_add ((((hasDerivAt_id' _).sin.fun_sub ((hasDerivAt_id' _).fun_mul (hasDerivAt_id' _).cos)).fun_div ((hasDerivAt_id' _).fun_pow 2) (by positivity)).fun_pow 2)
  rw [hder.deriv]
  grind

/-- At fixed radius r > 0, the derivative of the 1s density z³exp(−2zr)/π with respect to z at z = 1 is (3 − 2r) times the hydrogen 1s density. -/
theorem deriv_1s_density_wrt_orbital_exponent (r nH etaH : ℝ) (hr : 0 < r) (enH : nH = exp ((-2) * r) / π)
    (eetaH : etaH = (3 - 2 * r) * nH) :
    deriv (fun z ↦ z ^ 3 * exp ((-2) * z * r) / π) 1 = etaH := by
  subst eetaH enH
  have hder : HasDerivAt (fun z ↦ z ^ 3 * exp ((-2) * z * r) / π) _ 1 :=
    (((hasDerivAt_id' _).fun_pow 3).fun_mul (((hasDerivAt_id' _).const_mul (-2)).mul_const r).exp).div_const π
  rw [hder.deriv]
  ring

/-- For p > 0, with ⟨r⟩ = 3/(2p) and ⟨r²⟩ = 3/p² inserted, the coefficient p⟨6 − 12r + 4r²⟩ of F in the potential term simplifies to 6(p − 1)(p − 2)/p. -/
theorem power_law_potential_term_coefficient (p : ℝ) (hp : 0 < p) :
    p * (6 - 12 * 3 / (2 * p) + 4 * 3 / p ^ 2) = 6 * (p - 1) * (p - 2) / p := by
  field_simp
  ring

/-- For p > 0, with ⟨r⟩ = 3/(2p) and ⟨r²⟩ = 3/p² inserted, the coefficient p(p − 1)⟨9 − 12r + 4r²⟩ of F in the kernel term simplifies to 3(p − 1)(3p² − 6p + 4)/p. -/
theorem power_law_kernel_term_coefficient (p : ℝ) (hp : 0 < p) :
    p * (p - 1) * (9 - 12 * 3 / (2 * p) + 4 * 3 / p ^ 2) = 3 * (p - 1) * (3 * p ^ 2 - 6 * p + 4) / p := by
  field_simp
  ring

end BesselFunctionDerivativesForDiracExchange
